import Mathlib

/-!
# Kramers–Kronig kernels for the index change of a bleached photoresist

A photoresist film is compared before and after full exposure. In both states it is homogeneous, isotropic, non-magnetic and passive, and its response to light is linear and causal. A Kramers–Kronig integral then gives the refractive index of the unexposed film minus that of the exposed film from the difference of their absorption coefficients, taken in the same order. The theorems concern the kernel of this integral, the factor that multiplies the absorption quantity.

In the first theorem, u is the angular frequency of integration and v the angular frequency at which the index difference is sought. In the second, v is the speed of light in vacuum, l the vacuum wavelength of integration and L the vacuum wavelength at which the index difference is sought. The corresponding angular frequencies are 2πv/l and 2πv/L.
-/

open Real

namespace KramersKronigKernelsForTheIndex

/-- For two different positive angular frequencies u and v, the kernel 1/(u − v) of the positive frequencies and the kernel 1/(u + v) of the folded negative frequencies add up to 2u/(u² − v²). -/
theorem sum_of_positive_and_negative_frequency_kernels (u v : ℝ) (hu : 0 < u) (hv : 0 < v) (hne : u - v ≠ 0) (hne1 : u ^ 2 - v ^ 2 ≠ 0) :
    1 / (u - v) + 1 / (u + v) = 2 * u / (u ^ 2 - v ^ 2) := by
  field_simp
  ring

/-- The frequency kernel of the absorption difference, v/π divided by (2πv/l)² − (2πv/L)², is multiplied by the negative derivative of the angular frequency 2πv/l with respect to the wavelength l. The product is the wavelength kernel 1/(2π²(1 − (l/L)²)). -/
theorem absorption_kernel_from_frequency_to_wavelength (v l L : ℝ) (hv : 0 < v) (hl : 0 < l) (hL : 0 < L)
    (hne : (2 * π * v / l) ^ 2 - (2 * π * v / L) ^ 2 ≠ 0)
    (hne1 : 2 * π ^ 2 * (1 - (l / L) ^ 2) ≠ 0) :
    v / π * (-deriv (fun l ↦ 2 * π * v / l) l) / ((2 * π * v / l) ^ 2 - (2 * π * v / L) ^ 2) = 1 / (2 * π ^ 2 * (1 - (l / L) ^ 2)) := by
  have hder : HasDerivAt (fun l ↦ 2 * π * v / l) _ l :=
    (hasDerivAt_const _ (2 * π * v)).fun_div (hasDerivAt_id' _) (by positivity)
  rw [hder.deriv]
  field_simp
  ring

end KramersKronigKernelsForTheIndex
